import Mathlib

/-!
# Axion polariton gap: permittivity, reflection and sensitivities of the inferred stiffness

Light falls normally from vacuum on a lossless insulating half-space whose axion angle deviation δθ couples through kap·δθ·E·B and has Lagrangian density Js[(∂ₜδθ)² − m0²δθ²]. A static in-plane field B0s (BG in Gaussian units) is parallel to E; the response is linear. Js is the stiffness, m0 the free mode's angular frequency, om the light's, er the background dielectric constant, e0 and muv the vacuum permittivity and permeability, al the fine-structure constant.

Taken as given are the relative permittivity er[1 + bsq/(m0² − om²)], with bsq = kap²·B0s²/(2·e0·er·Js), and the reflection amplitude (1 − q)/(1 + q), with q the real refractive index outside the total-reflection gap.

The squared photon energy at the gap's upper edge, plotted against the squared field reading, has slope ss. True fields are lam times the readings, so the inferred stiffness is Js/ħ² = al²/(2π²·muv·er·(ss/lam²)).
-/

open Real

namespace AxionPolaritonGapPermittivityReflectionAnd

/-- With the Gaussian coupling al/(4π²) in place of kap, 1/(4π) in place of e0 and BG in place of B0s, the expression for bsq equals al²·BG²/(8π³·er·Js). -/
theorem coupling_strength_in_gaussian_units (er Js al BG : ℝ) (her : 0 < er) (hJs : 0 < Js) (hal : 0 < al) (hBG : 0 < BG) :
    (al / (4 * π ^ 2)) ^ 2 * BG ^ 2 / (2 * (1 / (4 * π)) * er * Js) = al ^ 2 * BG ^ 2 / (8 * π ^ 3 * er * Js) := by
  field_simp
  ring

/-- For om² ≠ m0², the permittivity er[1 + bsq/(m0² − om²)] equals er(m0² + bsq − om²)/(m0² − om²). -/
theorem permittivity_as_single_fraction (e0 er kap Js m0 om B0s bsq : ℝ) (he0 : 0 < e0) (her : 0 < er) (hkap : 0 < kap)
    (hJs : 0 < Js) (hm0 : 0 < m0) (hom : 0 < om) (hB0s : 0 < B0s) (hne : m0 ^ 2 - om ^ 2 ≠ 0)
    (ebsq : bsq = kap ^ 2 * B0s ^ 2 / (2 * e0 * er * Js)) :
    er * (1 + bsq / (m0 ^ 2 - om ^ 2)) = er * (m0 ^ 2 + bsq - om ^ 2) / (m0 ^ 2 - om ^ 2) := by
  subst ebsq
  field_simp
  ring

/-- For a real refractive index q > 0, one minus the squared reflection amplitude (1 − q)/(1 + q) equals 4q/(1 + q)². -/
theorem one_minus_reflectance_for_real_index (q : ℝ) (hq : 0 < q) :
    1 - ((1 - q) / (1 + q)) ^ 2 = 4 * q / (1 + q) ^ 2 := by
  field_simp
  ring

/-- The logarithmic sensitivity of the inferred stiffness to the slope, ss·∂ln(Js/ħ²)/∂ss, is −1. -/
theorem stiffness_log_sensitivity_to_slope_eq_neg_one (er muv al ss lam : ℝ) (her : 0 < er) (hmuv : 0 < muv) (hal : 0 < al) (hss : 0 < ss)
    (hlam : 0 < lam) :
    ss * deriv (fun ss ↦ log (al ^ 2 / (2 * π ^ 2 * muv * er * (ss / lam ^ 2)))) ss = -1 := by
  have hder : HasDerivAt (fun ss ↦ log (al ^ 2 / (2 * π ^ 2 * muv * er * (ss / lam ^ 2)))) _ ss :=
    ((hasDerivAt_const _ (al ^ 2)).fun_div (((hasDerivAt_id' _).div_const (lam ^ 2)).const_mul (2 * π ^ 2 * muv * er)) (by positivity)).log (by positivity)
  rw [hder.deriv]
  field_simp
  ring

/-- The logarithmic sensitivity of the inferred stiffness to the background dielectric constant, er·∂ln(Js/ħ²)/∂er, is −1. -/
theorem stiffness_log_sensitivity_to_dielectric_constant_eq_neg_one (er muv al ss lam : ℝ) (her : 0 < er) (hmuv : 0 < muv) (hal : 0 < al) (hss : 0 < ss)
    (hlam : 0 < lam) :
    er * deriv (fun er ↦ log (al ^ 2 / (2 * π ^ 2 * muv * er * (ss / lam ^ 2)))) er = -1 := by
  have hder : HasDerivAt (fun er ↦ log (al ^ 2 / (2 * π ^ 2 * muv * er * (ss / lam ^ 2)))) _ er :=
    ((hasDerivAt_const _ (al ^ 2)).fun_div (((hasDerivAt_id' _).const_mul (2 * π ^ 2 * muv)).mul_const (ss / lam ^ 2)) (by positivity)).log (by positivity)
  rw [hder.deriv]
  field_simp
  ring

/-- The logarithmic sensitivity of the inferred stiffness to the field calibration factor, lam·∂ln(Js/ħ²)/∂lam, is 2. -/
theorem stiffness_log_sensitivity_to_field_calibration_eq_two (er muv al ss lam : ℝ) (her : 0 < er) (hmuv : 0 < muv) (hal : 0 < al) (hss : 0 < ss)
    (hlam : 0 < lam) :
    lam * deriv (fun lam ↦ log (al ^ 2 / (2 * π ^ 2 * muv * er * (ss / lam ^ 2)))) lam = 2 := by
  have hder : HasDerivAt (fun lam ↦ log (al ^ 2 / (2 * π ^ 2 * muv * er * (ss / lam ^ 2)))) _ lam :=
    ((hasDerivAt_const _ (al ^ 2)).fun_div (((hasDerivAt_const _ ss).fun_div ((hasDerivAt_id' _).fun_pow 2) (by positivity)).const_mul (2 * π ^ 2 * muv * er)) (by positivity)).log (by positivity)
  rw [hder.deriv]
  field_simp
  ring

end AxionPolaritonGapPermittivityReflectionAnd
